# Requiring conjugate orbitals in a Hubbard dimer with one up and one down electron raises the lowest product-state energy by $(U-2t)^2/(2U)$ when $U>2t\ge 0$

Q: Take two sites, one up electron, one down electron, no hopping, and a repulsion $U>0$ when both sit on the same site. On separate sites they cost nothing. If the down orbital must be the complex conjugate of the up orbital, both have the same site populations $p$ and $1-p$, and the cost is $U(p^2+(1-p)^2)\ge U/2$. That much I accept. What happens once the electrons hop?

A: Let the hopping amplitude be $t\ge 0$, with phase $\varphi$ for the up electron and $-\varphi$ for the down electron. For $U>2t$ the lowest product-state energy is $-2t^2/U$, and the conjugate-orbital minimum lies $(U-2t)^2/(2U)$ higher. At $t=0$ this is your $U/2$. In this two-site model with spin-pure orbitals, this gap is the energy a Kramers-restricted Hartree-Fock calculation gives up relative to an unrestricted one, if both find their global minima.

```lean
import Mathlib

open Matrix
open scoped Kronecker ComplexConjugate

namespace KramersHubbardDimer

noncomputable section
```

Q: Show me the Hamiltonian. Where does the opposite phase come from?

A: It stands for a spin-dependent hopping phase of the kind spin-orbit coupling can produce, and the opposite signs make the model time-reversal symmetric. The sites are numbered 0 and 1, as in Lean.

```lean
/-- The phase factor `exp(i φ)`. -/
def phase (φ : ℝ) : ℂ := Complex.exp (φ * Complex.I)

/-- One-electron hopping matrix of the dimer, with amplitude `-t exp(i φ)` from the second site
to the first and `-t exp(-i φ)` back. -/
def hopping (t φ : ℝ) : Matrix (Fin 2) (Fin 2) ℂ :=
  !![0, -(t : ℂ) * phase φ; -(t : ℂ) * phase (-φ), 0]
```

The two-electron matrix acts on site pairs $(i,j)$, up electron first. Each Kronecker product lets one electron hop while the other stays put, and the diagonal term adds $U$ when $i=j$.

```lean
/-- Hamiltonian of one up and one down electron: the up electron hops with phase `φ`, the down
electron with phase `-φ`, and a doubly occupied site costs `U`. -/
def hamiltonian (t φ U : ℝ) : Matrix (Fin 2 × Fin 2) (Fin 2 × Fin 2) ℂ :=
  hopping t φ ⊗ₖ (1 : Matrix (Fin 2) (Fin 2) ℂ)
    + (1 : Matrix (Fin 2) (Fin 2) ℂ) ⊗ₖ hopping t (-φ)
    + Matrix.diagonal (fun p => if p.1 = p.2 then (U : ℂ) else 0)
```

Q: A product $u_i d_j$ is not antisymmetric. Is this really a determinant?

A: The spins are different and the Hamiltonian conserves them, so the determinant of $u$ with spin up and $d$ with spin down has the same energy as the product. Spinors that mix up and down are a larger class, and the theorem makes no statement about them.

```lean
/-- The product state with up orbital `u` and down orbital `d`. -/
def productState (u d : Fin 2 → ℂ) : Fin 2 × Fin 2 → ℂ := fun p => u p.1 * d p.2

/-- Real part of `⟨ψ|H|ψ⟩` for the product state `ψ` of `u` and `d`, without division by the norm.
For normalized orbitals it is the expectation value of the Hamiltonian. -/
def energy (t φ U : ℝ) (u d : Fin 2 → ℂ) : ℝ :=
  (star (productState u d) ⬝ᵥ (hamiltonian t φ U *ᵥ productState u d)).re
```

Q: You take a real part. What does it discard?

A: Nothing, because the matrix is Hermitian, as shown below. Normalization is a separate condition, imposed on each orbital when the sets of allowed energies are formed.

```lean
/-- An orbital is normalized when its two site populations add up to one. -/
def IsNormalized (u : Fin 2 → ℂ) : Prop := ‖u 0‖ ^ 2 + ‖u 1‖ ^ 2 = 1

/-- The complex conjugate orbital, the spatial part of the Kramers partner. -/
def conjOrbital (u : Fin 2 → ℂ) : Fin 2 → ℂ := fun i => conj (u i)

/-- The energies of all product states of normalized orbitals. -/
def productEnergies (t φ U : ℝ) : Set ℝ :=
  {E | ∃ u d, IsNormalized u ∧ IsNormalized d ∧ energy t φ U u d = E}

/-- The energies of product states whose down orbital is the complex conjugate of the
normalized up orbital. -/
def kramersEnergies (t φ U : ℝ) : Set ℝ :=
  {E | ∃ u, IsNormalized u ∧ energy t φ U u (conjOrbital u) = E}
```

The first set lets $u$ and $d$ vary independently. The second fixes $d_i=u_i^*$, the spatial part of the Kramers partner. To reach the minima we shall use orbitals with real amplitudes and a compensating phase.

```lean
/-- The orbital with real site amplitudes `x` and `y`, the second multiplied by `exp(-i φ)`. -/
def alignedOrbital (φ x y : ℝ) : Fin 2 → ℂ := ![(x : ℂ), (y : ℂ) * phase (-φ)]
```

Q: Then derive the energy.

A: The up hopping energy is
$$u_0^*(-te^{i\varphi})u_1+u_1^*(-te^{-i\varphi})u_0=-2t\,\mathrm{Re}(e^{i\varphi}u_0^*u_1),$$
and the down term has $-\varphi$ and $d$ instead. For normalized orbitals,
$$E=-2t\,\mathrm{Re}(e^{i\varphi}u_0^*u_1)-2t\,\mathrm{Re}(e^{-i\varphi}d_0^*d_1)+U\left(|u_0|^2|d_0|^2+|u_1|^2|d_1|^2\right).$$

The first two lemmas below supply the real and imaginary parts of the phase and its conjugate. Hermiticity is then checked entry by entry. `energy_product` expands the finite sums with `simp` and collects terms with `ring`; it allows any norms, so each hopping term carries the squared norm of the other orbital.

```lean
/-- The phase factor has real part `cos φ` and imaginary part `sin φ`. -/
theorem phase_re_im (φ : ℝ) :
    (phase φ).re = Real.cos φ ∧ (phase φ).im = Real.sin φ :=
  ⟨Complex.exp_ofReal_mul_I_re φ, Complex.exp_ofReal_mul_I_im φ⟩

/-- Complex conjugation reverses the hopping phase. -/
theorem conj_phase (φ : ℝ) : conj (phase φ) = phase (-φ) := by
  apply Complex.ext
  · rw [Complex.conj_re, (phase_re_im φ).1, (phase_re_im (-φ)).1, Real.cos_neg]
  · rw [Complex.conj_im, (phase_re_im φ).2, (phase_re_im (-φ)).2, Real.sin_neg]

/-- The two-electron Hamiltonian is Hermitian. -/
theorem hamiltonian_isHermitian (t φ U : ℝ) : (hamiltonian t φ U).IsHermitian := by
  apply Matrix.IsHermitian.ext
  rintro ⟨i, j⟩ ⟨k, l⟩
  fin_cases i <;> fin_cases j <;> fin_cases k <;> fin_cases l <;>
    simp [hamiltonian, hopping, conj_phase]

/-- The value of `energy`, which is not divided by the norm, for orbitals of any norm: each hopping
term is weighted by the squared norm of the other orbital, and the repulsion couples the squared
moduli of the site amplitudes. -/
theorem energy_product (t φ U : ℝ) (u d : Fin 2 → ℂ) :
    energy t φ U u d =
      -2 * t * (phase φ * conj (u 0) * u 1).re * (‖d 0‖ ^ 2 + ‖d 1‖ ^ 2)
      - 2 * t * (phase (-φ) * conj (d 0) * d 1).re * (‖u 0‖ ^ 2 + ‖u 1‖ ^ 2)
      + U * (‖u 0‖ ^ 2 * ‖d 0‖ ^ 2 + ‖u 1‖ ^ 2 * ‖d 1‖ ^ 2) := by
  simp [energy, hamiltonian, productState, hopping, dotProduct, Matrix.mulVec,
    Fintype.sum_prod_type, Fin.sum_univ_two, Matrix.one_apply, Matrix.diagonal_apply,
    phase_re_im, Complex.sq_norm, Complex.normSq_apply]
  ring
```

Q: Does the model respect time reversal, or is that only a label?

A: Time reversal sends $(u,d)$ to $(d^*,u^*)$, up to a sign of the state that does not affect its energy. With $d^*$ as the up orbital, the up hopping term contains $e^{i\varphi}d_0d_1^*$. This is the complex conjugate of $e^{-i\varphi}d_0^*d_1$, so it has the same real part; the same argument applies to $u^*$ as the down orbital. The two hopping terms therefore trade places, and the repulsion is symmetric in $u$ and $d$.

```lean
/-- Time reversal, which conjugates both orbitals and exchanges their spins, leaves the energy
unchanged. -/
theorem energy_time_reversal (t φ U : ℝ) (u d : Fin 2 → ℂ) :
    energy t φ U (conjOrbital d) (conjOrbital u) = energy t φ U u d := by
  rw [energy_product, energy_product]
  simp only [conjOrbital, RCLike.norm_conj, Complex.mul_re, Complex.mul_im, Complex.conj_re,
    Complex.conj_im, phase_re_im, Real.cos_neg, Real.sin_neg]
  ring
```

Q: How do you get rid of the phases in the minimization?

A: A real part is at most a modulus. Write $x=|u_0|$, $y=|u_1|$, $z=|d_0|$, $w=|d_1|$. Since $t\ge0$,
$$E\ge -2t(xy+zw)+U(x^2z^2+y^2w^2).$$
In the lemma, `key` is the modulus estimate, and `linarith` adds its two instances after multiplication by $t$.

```lean
/-- For `t ≥ 0` and normalized orbitals, the energy is bounded below by an expression in the
moduli of the site amplitudes alone. -/
theorem energy_ge_moduli {t : ℝ} (φ U : ℝ) (ht : 0 ≤ t) {u d : Fin 2 → ℂ}
    (hu : IsNormalized u) (hd : IsNormalized d) :
    -2 * t * (‖u 0‖ * ‖u 1‖ + ‖d 0‖ * ‖d 1‖)
      + U * (‖u 0‖ ^ 2 * ‖d 0‖ ^ 2 + ‖u 1‖ ^ 2 * ‖d 1‖ ^ 2) ≤ energy t φ U u d := by
  have key : ∀ (θ : ℝ) (a b : ℂ), (phase θ * conj a * b).re ≤ ‖a‖ * ‖b‖ := fun θ a b =>
    (Complex.re_le_norm _).trans_eq (by
      rw [norm_mul, norm_mul, RCLike.norm_conj, phase, Complex.norm_exp_ofReal_mul_I, one_mul])
  unfold IsNormalized at hu hd
  rw [energy_product, hu, hd]
  linarith [mul_le_mul_of_nonneg_left (key φ (u 0) (u 1)) ht,
    mul_le_mul_of_nonneg_left (key (-φ) (d 0) (d 1)) ht]
```

The bound is reached by $u=(x,\,ye^{-i\varphi})$ and $d=(z,\,we^{i\varphi})$, because then $e^{i\varphi}u_0^*u_1=xy$ and $e^{-i\varphi}d_0^*d_1=zw$. The next lemma proves this cancellation in its step `r`, along with normalization.

```lean
/-- Orbitals whose relative phases cancel the hopping phases are normalized when their real
amplitudes are, and their energy no longer depends on `φ`. -/
theorem energy_aligned (t φ U : ℝ) {x y z w : ℝ} (h₁ : x ^ 2 + y ^ 2 = 1)
    (h₂ : z ^ 2 + w ^ 2 = 1) :
    IsNormalized (alignedOrbital φ x y) ∧ IsNormalized (alignedOrbital (-φ) z w) ∧
    energy t φ U (alignedOrbital φ x y) (alignedOrbital (-φ) z w) =
      -2 * t * (x * y + z * w) + U * (x ^ 2 * z ^ 2 + y ^ 2 * w ^ 2) := by
  have hp : ∀ θ : ℝ, ‖phase θ‖ = 1 := fun θ => Complex.norm_exp_ofReal_mul_I θ
  have n0 : ∀ θ a b : ℝ, ‖alignedOrbital θ a b 0‖ ^ 2 = a ^ 2 := by
    intro θ a b
    simp [alignedOrbital]
  have n1 : ∀ θ a b : ℝ, ‖alignedOrbital θ a b 1‖ ^ 2 = b ^ 2 := by
    intro θ a b
    simp [alignedOrbital, hp]
  -- the two phases cancel in the bond term
  have r : ∀ θ a b : ℝ, (phase θ * conj (alignedOrbital θ a b 0)
      * alignedOrbital θ a b 1).re = a * b := by
    intro θ a b
    have e : phase θ * phase (-θ) = 1 := by
      unfold phase
      rw [← Complex.exp_add]
      simp
    have h : phase θ * conj (alignedOrbital θ a b 0) * alignedOrbital θ a b 1
        = ((a * b : ℝ) : ℂ) := by
      change phase θ * conj (a : ℂ) * ((b : ℂ) * phase (-θ)) = _
      rw [Complex.conj_ofReal, Complex.ofReal_mul]
      linear_combination ((a : ℂ) * (b : ℂ)) * e
    rw [h, Complex.ofReal_re]
  refine ⟨?_, ?_, ?_⟩
  · unfold IsNormalized
    rw [n0, n1, h₁]
  · unfold IsNormalized
    rw [n0, n1, h₂]
  · rw [energy_product, r φ x y, r (-φ) z w, n0, n1, n0, n1, h₁, h₂]
    ring
```

Q: So $\varphi$ does nothing to the minima?

A: Correct: neither minimum depends on it. A single bond lets the orbitals absorb the phase. Spin-orbit coupling can still change both energies if it changes the amplitude $t$.

Q: Now the unrestricted minimum, with every step.

A: Set $S=xw+yz$ and $C=xz+yw$. Using $x^2+y^2=z^2+w^2=1$,
$$SC=xy(z^2+w^2)+zw(x^2+y^2)=xy+zw.$$
Expanding $(x^2+y^2)(z^2+w^2)=1$ also gives
$$x^2z^2+y^2w^2=\tfrac12(C^2+1-S^2),\qquad 1-S^2=(xz-yw)^2\ge0.$$
The lower bound on $E$ is therefore
$$-2tSC+\tfrac U2(C^2+1-S^2)=-\frac{2t^2}{U}+\frac U2\left(C-\frac{2tS}{U}\right)^2+\left(\frac U2+\frac{2t^2}{U}\right)(1-S^2),$$
and the last two terms are non-negative.

Both vanish if $z=y$, $w=x$ and $xy=t/U$. Suitable amplitudes are
$$x,y=\tfrac12\left(\sqrt{1+2t/U}\pm\sqrt{1-2t/U}\right),$$
whose squares sum to 1 and whose product is $t/U$.

In Lean, `IsLeast` requires two things: the value belongs to the set, and it is a lower bound. The first half of the proof constructs these amplitudes. In the second half, `a1`, `a2` and `a3` are the three identities, and `nlinarith` receives the square and the non-negative product, both multiplied through by $U$.

```lean
/-- For `t ≥ 0` and `U > 2t`, the lowest energy of a product state of normalized orbitals is
`-2t²/U`. -/
theorem unrestricted_minimum {t U : ℝ} (φ : ℝ) (ht : 0 ≤ t) (hU : 2 * t < U) :
    IsLeast (productEnergies t φ U) (-2 * t ^ 2 / U) := by
  have hU0 : 0 < U := by linarith
  constructor
  · -- amplitudes with x² + y² = 1 and x y = t / U
    have hr : 0 ≤ t / U := div_nonneg ht hU0.le
    have hr' : t / U ≤ 1 / 2 := by
      rw [div_le_iff₀ hU0]
      linarith
    have hp := Real.sq_sqrt (show 0 ≤ 1 + 2 * (t / U) by linarith)
    have hq := Real.sq_sqrt (show 0 ≤ 1 - 2 * (t / U) by linarith)
    obtain ⟨x, y, hn, hxy⟩ : ∃ x y : ℝ, x ^ 2 + y ^ 2 = 1 ∧ x * y = t / U :=
      ⟨(√(1 + 2 * (t / U)) + √(1 - 2 * (t / U))) / 2,
        (√(1 + 2 * (t / U)) - √(1 - 2 * (t / U))) / 2,
        by linear_combination (hp + hq) / 2, by linear_combination (hp - hq) / 4⟩
    obtain ⟨h1, h2, h3⟩ := energy_aligned t φ U hn (show y ^ 2 + x ^ 2 = 1 by linarith)
    refine ⟨_, _, h1, h2, h3.trans ?_⟩
    calc -2 * t * (x * y + y * x) + U * (x ^ 2 * y ^ 2 + y ^ 2 * x ^ 2)
        = -4 * t * (x * y) + 2 * U * (x * y) ^ 2 := by ring
      _ = -2 * t ^ 2 / U := by
        rw [hxy]
        field_simp
        ring
  · rintro E ⟨u, d, hu, hd, rfl⟩
    refine le_trans ?_ (energy_ge_moduli φ U ht hu hd)
    have key : ∀ x y z w : ℝ, x ^ 2 + y ^ 2 = 1 → z ^ 2 + w ^ 2 = 1 →
        -2 * t ^ 2 / U ≤ -2 * t * (x * y + z * w) + U * (x ^ 2 * z ^ 2 + y ^ 2 * w ^ 2) := by
      intro x y z w h1 h2
      obtain ⟨S, hS⟩ : ∃ S, S = x * w + y * z := ⟨_, rfl⟩
      obtain ⟨C, hC⟩ : ∃ C, C = x * z + y * w := ⟨_, rfl⟩
      have a1 : x * y + z * w = S * C := by
        rw [hS, hC]
        linear_combination -(z * w) * h1 - (x * y) * h2
      have a2 : x ^ 2 * z ^ 2 + y ^ 2 * w ^ 2 = (C ^ 2 + 1 - S ^ 2) / 2 := by
        rw [hS, hC]
        linear_combination ((z ^ 2 + w ^ 2) * h1 + h2) / 2
      have a3 : 1 - S ^ 2 = (x * z - y * w) ^ 2 := by
        rw [hS]
        linear_combination -(z ^ 2 + w ^ 2) * h1 - h2
      have a4 : 0 ≤ 1 - S ^ 2 := a3 ▸ sq_nonneg _
      -- complete the square in C
      rw [a1, a2, div_le_iff₀ hU0]
      nlinarith [sq_nonneg (U * C - 2 * t * S),
        mul_nonneg a4 (show 0 ≤ U ^ 2 / 2 + 2 * t ^ 2 by positivity)]
    exact key _ _ _ _ hu hd
```

Q: Where does $U>2t$ enter?

A: In the amplitudes. Normalization forces $xy\le1/2$, so $xy=t/U$ needs $U\ge2t$. At $U=2t>0$ the value is still attained, but the gap is zero; the strict inequality makes the gap positive.

Q: And the Kramers pair?

A: Now $z=x$ and $w=y$, so $E\ge-4txy+U(x^4+y^4)$. From $(x-y)^2\ge0$ we get $xy\le\tfrac12$, and
$$x^4+y^4=\tfrac12+\tfrac12(x^2-y^2)^2\ge\tfrac12.$$
Hence $E\ge U/2-2t$. Equality holds at $x=y=1/\sqrt2$ with the compensating phase; the conjugate of that up orbital is exactly the matching down orbital. Equal populations serve the hopping and the repulsion together, but they leave the electrons on the same site half the time.

The proof needs only $t,U\ge0$. Its steps `b1` and `b3` are the two inequalities, and `hc` identifies the conjugate orbital.

```lean
/-- For `t, U ≥ 0`, the lowest energy with the down orbital conjugate to the normalized up
orbital is `U/2 - 2t`. -/
theorem kramers_minimum {t U : ℝ} (φ : ℝ) (ht : 0 ≤ t) (hU : 0 ≤ U) :
    IsLeast (kramersEnergies t φ U) (U / 2 - 2 * t) := by
  constructor
  · obtain ⟨s, hs⟩ : ∃ s : ℝ, s ^ 2 = 1 / 2 := ⟨√(1 / 2), Real.sq_sqrt (by norm_num)⟩
    have hn : s ^ 2 + s ^ 2 = 1 := by linarith
    obtain ⟨h1, -, h3⟩ := energy_aligned t φ U hn hn
    have hc : conjOrbital (alignedOrbital φ s s) = alignedOrbital (-φ) s s := by
      ext i
      fin_cases i <;> simp [conjOrbital, alignedOrbital, conj_phase]
    refine ⟨_, h1, ?_⟩
    rw [hc, h3]
    linear_combination (-4 * t + 2 * U * (s ^ 2 + 1 / 2)) * hs
  · rintro E ⟨u, hu, rfl⟩
    have hd : IsNormalized (conjOrbital u) := by
      simpa only [IsNormalized, conjOrbital, RCLike.norm_conj] using hu
    have h := energy_ge_moduli φ U ht hu hd
    simp only [conjOrbital, RCLike.norm_conj] at h
    unfold IsNormalized at hu
    -- equal site populations optimise hopping and repulsion together
    have b1 : 0 ≤ 1 - 2 * (‖u 0‖ * ‖u 1‖) := by
      nlinarith [sq_nonneg (‖u 0‖ - ‖u 1‖)]
    have b2 : ‖u 0‖ ^ 2 * ‖u 0‖ ^ 2 + ‖u 1‖ ^ 2 * ‖u 1‖ ^ 2 - 1 / 2
        = (‖u 0‖ ^ 2 - ‖u 1‖ ^ 2) ^ 2 / 2 := by
      linear_combination (‖u 0‖ ^ 2 + ‖u 1‖ ^ 2 + 1) / 2 * hu
    have b3 : 0 ≤ ‖u 0‖ ^ 2 * ‖u 0‖ ^ 2 + ‖u 1‖ ^ 2 * ‖u 1‖ ^ 2 - 1 / 2 := by
      rw [b2]
      positivity
    refine le_trans ?_ h
    linarith [mul_nonneg ht b1, mul_nonneg hU b3]
```

Q: Then the gap is a subtraction.

A: Yes:
$$\frac U2-2t+\frac{2t^2}{U}=\frac{U^2-4tU+4t^2}{2U}=\frac{(U-2t)^2}{2U}.$$
For $t=1$ and $U=4$ the minima are $-\tfrac12$ and $0$. The final theorem has three parts: the unrestricted minimum, the Kramers minimum written as that value plus the gap, and the positivity of the gap. Its proof does this algebra with `field_simp` and `ring`, then uses the two previous minima.

```lean
/-- For `t ≥ 0` and `U > 2t`, the lowest product-state energy is `-2t²/U`, and requiring the down
orbital to be the complex conjugate of the up orbital raises the minimum by the positive amount
`(U - 2t)²/(2U)`. -/
theorem kramers_restriction_cost {t U : ℝ} (φ : ℝ) (ht : 0 ≤ t) (hU : 2 * t < U) :
    IsLeast (productEnergies t φ U) (-2 * t ^ 2 / U) ∧
    IsLeast (kramersEnergies t φ U) (-2 * t ^ 2 / U + (U - 2 * t) ^ 2 / (2 * U)) ∧
    0 < (U - 2 * t) ^ 2 / (2 * U) := by
  have hU0 : 0 < U := by linarith
  have hgap : 0 < U - 2 * t := by linarith
  refine ⟨unrestricted_minimum φ ht hU, ?_, by positivity⟩
  have e : -2 * t ^ 2 / U + (U - 2 * t) ^ 2 / (2 * U) = U / 2 - 2 * t := by
    field_simp
    ring
  rw [e]
  exact kramers_minimum φ ht hU0.le

end

end KramersHubbardDimer
```

```lean
#print axioms KramersHubbardDimer.hamiltonian_isHermitian
#print axioms KramersHubbardDimer.energy_time_reversal
#print axioms KramersHubbardDimer.kramers_restriction_cost
```

```
'KramersHubbardDimer.hamiltonian_isHermitian' depends on axioms: [propext, Classical.choice, Quot.sound]
'KramersHubbardDimer.energy_time_reversal' depends on axioms: [propext, Classical.choice, Quot.sound]
'KramersHubbardDimer.kramers_restriction_cost' depends on axioms: [propext, Classical.choice, Quot.sound]
```

Q: What should I not read into it?

A: It compares global minima over two families of product states. It gives neither the correlated ground-state energy nor any guarantee that an SCF iteration reaches either minimum. The lower energy also comes with broken symmetry: time reversal turns the minimizing pair we constructed into a different one of equal energy, with the large and small amplitudes exchanged between the sites.
